import Mathlib

/-!
# Particle and hole costs and the static susceptibility of a Bose–Hubbard site

In the Bose–Hubbard model, U > 0 is the on-site repulsion and mu is the chemical potential. Without hopping, a site with n bosons has energy E(n) = U·n·(n − 1)/2 − mu·n. Physically n is a positive integer; the theorems take it as any positive real number. Adding a particle costs Δp = E(n + 1) − E(n), and making a hole costs Δh = E(n − 1) − E(n). Both are positive for U·(n − 1) < mu < U·n, where n bosons per site is the ground state. There, at zero temperature, the static susceptibility of one site is χ(0) = (n + 1)/Δp + n/Δh, an expression taken as given here. In mean-field theory, the boundary of the nth Mott lobe is 1/(zJ) = χ(0), with J the hopping amplitude and z the number of nearest neighbours.
-/

open Real

namespace ParticleAndHoleCostsAndThe

/-- Without hopping, adding one boson to a site with n bosons costs E(n + 1) − E(n) = U·n − mu. -/
theorem particle_energy_cost (U mu n : ℝ) (hU : 0 < U) (hn : 0 < n) :
    U * (n + 1) * n / 2 - mu * (n + 1) - (U * n * (n - 1) / 2 - mu * n) = U * n - mu := by
  ring

/-- Without hopping, removing one boson from a site with n bosons costs E(n − 1) − E(n) = mu − U·(n − 1). -/
theorem hole_energy_cost (U mu n : ℝ) (hU : 0 < U) (hn : 0 < n) :
    U * (n - 1) * (n - 2) / 2 - mu * (n - 1) - (U * n * (n - 1) / 2 - mu * n) = mu - U * (n - 1) := by
  ring

/-- Where the costs Δp = U·n − mu and Δh = mu − U·(n − 1) are both nonzero, the derivative of χ(0) = (n + 1)/Δp + n/Δh with respect to mu, at fixed U and n, is (n + 1)/Δp² − n/Δh². -/
theorem static_susceptibility_deriv_chemical_potential (U mu n : ℝ) (hU : 0 < U) (hn : 0 < n) (hne : U * n - mu ≠ 0)
    (hne1 : mu - U * (n - 1) ≠ 0) (hne2 : (U * n - mu) ^ 2 ≠ 0)
    (hne3 : (mu - U * (n - 1)) ^ 2 ≠ 0) :
    deriv (fun mu ↦ (n + 1) / (U * n - mu) + n / (mu - U * (n - 1))) mu = (n + 1) / (U * n - mu) ^ 2 - n / (mu - U * (n - 1)) ^ 2 := by
  have hder : HasDerivAt (fun mu ↦ (n + 1) / (U * n - mu) + n / (mu - U * (n - 1))) _ mu :=
    ((hasDerivAt_const _ (n + 1)).fun_div ((hasDerivAt_id' _).const_sub (U * n)) hne).fun_add ((hasDerivAt_const _ n).fun_div ((hasDerivAt_id' _).sub_const (U * (n - 1))) hne1)
  rw [hder.deriv]
  ring

end ParticleAndHoleCostsAndThe
